import Mathlib

/-!
# Apparent activation energy from the Vogel-Tammann-Fulcher law

In a free-volume model of a liquid electrolyte at fixed salt concentration, the ionic conductivity κ follows the Vogel-Tammann-Fulcher law κ = A·Ts^(−1/2)·exp(−Bs/(Ts − Ta)) for Ts > Ta. This law is the premise here. Ts is the absolute temperature, and Ta is the temperature at which the free volume vanishes. Bs is the constant in the exponent and has the unit of a temperature. A, Bs and Ta do not depend on temperature. Tb is a second absolute temperature, used for a straight line through two points.

The apparent molar activation energy is E = −R·d(ln κ)/d(1/Ts) = R·Ts²·d(ln κ)/dTs, with R the gas constant. For this law, E/R is the sum of an exponential term, Bs·Ts²/(Ts − Ta)², and a prefactor term, −Ts/2.
-/

open Real

namespace ApparentActivationEnergyFromTheVogel

/-- Ts² times the temperature derivative of ln κ, written without its constant ln A, equals Bs·Ts²/(Ts − Ta)² − Ts/2. This is the apparent activation energy divided by R. -/
theorem apparent_activation_energy_div_gas_constant (Ts Ta Bs : ℝ) (hTs : 0 < Ts) (hTa : 0 < Ta) (hBs : 0 < Bs) (hne : Ts - Ta ≠ 0)
    (hne1 : (Ts - Ta) ^ 2 ≠ 0) :
    Ts ^ 2 * deriv (fun Ts ↦ (-log Ts) / 2 - Bs / (Ts - Ta)) Ts = Bs * Ts ^ 2 / (Ts - Ta) ^ 2 - Ts / 2 := by
  have hder : HasDerivAt (fun Ts ↦ (-log Ts) / 2 - Bs / (Ts - Ta)) _ Ts :=
    (((hasDerivAt_id' _).log (by positivity)).fun_neg.div_const 2).fun_sub ((hasDerivAt_const _ Bs).fun_div ((hasDerivAt_id' _).sub_const Ta) hne)
  rw [hder.deriv]
  field_simp
  ring

/-- The magnitude of the prefactor term divided by the exponential term is (Ts − Ta)²/(2·Bs·Ts). Its derivative with respect to Ts is (Ts − Ta)·(Ts + Ta)/(2·Bs·Ts²). -/
theorem deriv_of_prefactor_to_exponential_magnitude_ratio (Ts Ta Bs : ℝ) (hTs : 0 < Ts) (hTa : 0 < Ta) (hBs : 0 < Bs) :
    deriv (fun Ts ↦ (Ts - Ta) ^ 2 / (2 * Bs * Ts)) Ts = (Ts - Ta) * (Ts + Ta) / (2 * Bs * Ts ^ 2) := by
  have hder : HasDerivAt (fun Ts ↦ (Ts - Ta) ^ 2 / (2 * Bs * Ts)) _ Ts :=
    (((hasDerivAt_id' _).sub_const Ta).fun_pow 2).fun_div ((hasDerivAt_id' _).const_mul (2 * Bs)) (by positivity)
  rw [hder.deriv]
  field_simp
  ring

/-- For the product κ·√T, with T the absolute temperature, a straight line through the points at Tb and Ts is drawn in a plot of ln(κ·√T) against 1/T. Minus its slope equals Bs·Ts·Tb/((Ts − Ta)·(Tb − Ta)). -/
theorem two_point_arrhenius_slope (Ts Ta Tb Bs : ℝ) (hTs : 0 < Ts) (hTa : 0 < Ta) (hTb : 0 < Tb) (hBs : 0 < Bs)
    (hne : 1 / Tb - 1 / Ts ≠ 0) (hne1 : Tb - Ta ≠ 0) (hne2 : Ts - Ta ≠ 0)
    (hne3 : (Ts - Ta) * (Tb - Ta) ≠ 0) :
    (Bs / (Tb - Ta) - Bs / (Ts - Ta)) / (1 / Tb - 1 / Ts) = Bs * Ts * Tb / ((Ts - Ta) * (Tb - Ta)) := by
  grind

end ApparentActivationEnergyFromTheVogel
